import Mathlib

/-!
# Readout errors and bias in qubit tomography

A qubit with Bloch vector r = (rx, ry, rz) is measured N times along each axis, and r is estimated by the mean records. Outcome +1 (bright) is misread as −1 with probability ep > 0, and −1 (dark) as +1 with probability em > 0, independently between shots and equally for all axes. Write ss = ep + em, dd = em − ep, r2 = |r|² and ww = rx + ry + rz.

By Born's rule with these errors, the probability of recording +1 along x is qx = (1 − ep)(1 + rx)/2 + em(1 − rx)/2. The mean record μ = (mux, muy, muz) has components (1 − ss)rᵢ + dd, the bias is b = μ − r, and bsq denotes ss²·r2 − 2·ss·dd·ww + 3·dd². Readout errors add −r·b/N + (1 − 1/N)|b|²/2 to the estimated density matrix's mean square error.
-/

open Real

namespace ReadoutErrorsAndBiasInQubit

/-- With readout errors, the mean 2·qx − 1 of the ±1 record along x equals mux = (1 − ss)·rx + dd. -/
theorem mean_record_with_readout_errors (rx ep em dd ss mux qx : ℝ) (hep : 0 < ep) (hem : 0 < em) (edd : dd = em - ep)
    (ess : ss = ep + em) (emux : mux = (1 - ss) * rx + dd)
    (eqx : qx = (1 - ep) * (1 + rx) / 2 + em * (1 - rx) / 2) :
    2 * qx - 1 = mux := by
  subst eqx emux ess edd
  ring

/-- The squared length of the bias, |μ − r|², equals ss²·r2 − 2·ss·dd·ww + 3·dd². -/
theorem squared_length_of_bias (rx ry rz ep em dd r2 ss ww bsq mux muy muz : ℝ) (hep : 0 < ep) (hem : 0 < em)
    (edd : dd = em - ep) (er2 : r2 = rx ^ 2 + ry ^ 2 + rz ^ 2) (ess : ss = ep + em)
    (eww : ww = rx + ry + rz) (ebsq : bsq = ss ^ 2 * r2 - 2 * ss * dd * ww + 3 * dd ^ 2)
    (emux : mux = (1 - ss) * rx + dd) (emuy : muy = (1 - ss) * ry + dd)
    (emuz : muz = (1 - ss) * rz + dd) :
    (mux - rx) ^ 2 + (muy - ry) ^ 2 + (muz - rz) ^ 2 = bsq := by
  subst emuz emuy emux ebsq eww ess er2 edd
  ring

/-- Minus the scalar product of the Bloch vector and the bias, −r·(μ − r), equals ss·r2 − dd·ww. -/
theorem neg_bloch_vector_dot_bias (rx ry rz ep em dd ss mux muy muz r2 ww : ℝ) (hep : 0 < ep) (hem : 0 < em)
    (edd : dd = em - ep) (ess : ss = ep + em) (emux : mux = (1 - ss) * rx + dd)
    (emuy : muy = (1 - ss) * ry + dd) (emuz : muz = (1 - ss) * rz + dd)
    (er2 : r2 = rx ^ 2 + ry ^ 2 + rz ^ 2) (eww : ww = rx + ry + rz) :
    -(rx * (mux - rx) + ry * (muy - ry) + rz * (muz - rz)) = ss * r2 - dd * ww := by
  subst eww er2 emuz emuy emux ess edd
  ring

/-- For the dark state r = (0, 0, −1), the coefficient ss·r2 − dd·ww of the error term linear in the misreading probabilities equals 2·em. -/
theorem dark_state_linear_error_coefficient (ep em : ℝ) (hep : 0 < ep) (hem : 0 < em) :
    (ep + em) * (0 ^ 2 + 0 ^ 2 + (-1) ^ 2) - (em - ep) * (0 + 0 + (-1)) = 2 * em := by
  ring

/-- For the dark state r = (0, 0, −1), half the squared bias, (ss²·r2 − 2·ss·dd·ww + 3·dd²)/2, equals dd² + 2·em². -/
theorem dark_state_half_squared_bias (ep em dd : ℝ) (hep : 0 < ep) (hem : 0 < em) (edd : dd = em - ep) :
    ((ep + em) ^ 2 * (0 ^ 2 + 0 ^ 2 + (-1) ^ 2) - 2 * (ep + em) * (em - ep) * (0 + 0 + (-1)) + 3 * (em - ep) ^ 2) / 2 = dd ^ 2 + 2 * em ^ 2 := by
  subst edd
  ring

end ReadoutErrorsAndBiasInQubit
